import Mathlib

/-!
# AM-PM conversion by a nonlinear gate capacitance: small-signal slopes of phase and gain

A sinusoidal source of peak amplitude Vₛ and angular frequency ω drives a gate node through a resistance R. The node has differential capacitance C(v) = C₀ + C₁v + C₂v² to ground, where v is the deviation from the bias. Harmonics are shorted, so in steady state v is a sinusoid of peak amplitude A, and the effective capacitance is C_eff = C₀ + C₂A²/4. The theorems take as given the resulting node phase relative to the source, φ = −arctan(ωRC_eff) in radians, and the relation Vₛ² = A²(1 + (ωRC_eff)²). The voltage gain is G = A/Vₛ.

In the first theorem, k0 is C₀, k2 is C₂, w is the product ωR, and the differentiation variable z is A². In the second, x is the small-signal value ωRC₀, and the differentiation variable d is the change ωRC₂A²/4, so that x + d = ωRC_eff.
-/

open Real

namespace AmPmConversionByANonlinear

/-- For positive C₀, C₂ and ωR, the derivative of the phase φ divided by the derivative of the squared drive Vₛ², both taken with respect to A² at A² = 0 and the latter assumed nonzero, equals −ωRC₂ / (4(1 + (ωRC₀)²)²). -/
theorem small_signal_phase_slope_per_squared_drive (k0 k2 w : ℝ) (hk0 : 0 < k0) (hk2 : 0 < k2) (hw : 0 < w)
    (hne : deriv (fun z ↦ z * (1 + (w * (k0 + k2 * z / 4)) ^ 2)) 0 ≠ 0) :
    deriv (fun z ↦ -arctan (w * (k0 + k2 * z / 4))) 0 / deriv (fun z ↦ z * (1 + (w * (k0 + k2 * z / 4)) ^ 2)) 0 = (-w) * k2 / (4 * (1 + (w * k0) ^ 2) ^ 2) := by
  have hder1 : HasDerivAt (fun z ↦ -arctan (w * (k0 + k2 * z / 4))) _ 0 :=
    (((((hasDerivAt_id' _).const_mul k2).div_const 4).const_add k0).const_mul w).arctan.fun_neg
  have hder2 : HasDerivAt (fun z ↦ z * (1 + (w * (k0 + k2 * z / 4)) ^ 2)) _ 0 :=
    (hasDerivAt_id' _).fun_mul (((((((hasDerivAt_id' _).const_mul k2).div_const 4).const_add k0).const_mul w).fun_pow 2).const_add 1)
  rw [hder1.deriv, hder2.deriv]
  field_simp
  ring

/-- For x = ωRC₀ > 0, the logarithmic gain ln G = −½ ln(1 + (x + d)²) has derivative −x/(1 + x²) with respect to d at d = 0. -/
theorem small_signal_log_gain_slope (x : ℝ) (hx : 0 < x) :
    deriv (fun d ↦ (-log (1 + (x + d) ^ 2)) / 2) 0 = (-x) / (1 + x ^ 2) := by
  have hder : HasDerivAt (fun d ↦ (-log (1 + (x + d) ^ 2)) / 2) _ 0 :=
    (((((hasDerivAt_id' _).const_add x).fun_pow 2).const_add 1).log (by positivity)).fun_neg.div_const 2
  rw [hder.deriv]
  ring

end AmPmConversionByANonlinear
